import Mathlib

/-!
# Steady and transient currents in an ion-gel-gated transistor

A hole-conducting film (length L, width W, thickness d) lies under an ion gel. Holes only drift, with mobility mu; entering ions displace them, with constant capacitance Cv per volume, Cc in total. The source is at zero potential, the drain at Vd, the gate at Vg; current is positive from drain to source. Hole charge per volume is rho (source rhoS, drain rhoD), without ions Q0 = Cv·Vp. G0 is the ion-free conductance. The gel potential is Ve, or Vt at time t after the gate steps from Vi to Vg, mean film potential fixed. ti is gate resistance times Cc, te = −L²/(mu·Vd) the transit time. Steady current is Ist at Vg and Ist + dI at Vi. f is the channel average of the ionic-current fraction entering between source and each point. w is energy per volume, wraw that before zeroing at rho = 0.
-/

open Real

namespace SteadyAndTransientCurrentsInAn

/-- The derivative of the static current with respect to the drain voltage is zero at Vd = Vg − Vp. -/
theorem static_current_slope_zero_at_pinch_off (L W d Cv mu Vp Vg : ℝ) (hL : 0 < L) (hW : 0 < W) (hd : 0 < d) (hCv : 0 < Cv)
    (hmu : 0 < mu) (hVp : 0 < Vp) :
    deriv (fun Vd ↦ mu * W * d * Cv * Vp / L * (1 - (Vg - Vd / 2) / Vp) * Vd) (Vg - Vp) = 0 := by
  have hder : HasDerivAt (fun Vd ↦ mu * W * d * Cv * Vp / L * (1 - (Vg - Vd / 2) / Vp) * Vd) _ (Vg - Vp) :=
    ((((((hasDerivAt_id' _).div_const 2).const_sub Vg).div_const Vp).const_sub 1).const_mul (mu * W * d * Cv * Vp / L)).fun_mul (hasDerivAt_id' _)
  rw [hder.deriv]
  field_simp
  ring

/-- At the drain voltage Vg − Vp, the static current formula gives −mu·W·d·Cv·(Vp − Vg)²/(2L). -/
theorem static_current_at_pinch_off (L W d Cv mu Vp Vg : ℝ) (hL : 0 < L) (hW : 0 < W) (hd : 0 < d) (hCv : 0 < Cv)
    (hmu : 0 < mu) (hVp : 0 < Vp) :
    mu * W * d * Cv * Vp / L * (1 - (Vg - (Vg - Vp) / 2) / Vp) * (Vg - Vp) = (-mu) * W * d * Cv * (Vp - Vg) ^ 2 / (2 * L) := by
  field_simp
  ring

/-- The derivative of the saturation current with respect to the gate voltage is (W·d/L)·mu·Cv·(Vp − Vg). -/
theorem saturation_transconductance (L W d Cv mu Vp Vg : ℝ) (hL : 0 < L) (hW : 0 < W) (hd : 0 < d) (hCv : 0 < Cv)
    (hmu : 0 < mu) (hVp : 0 < Vp) :
    deriv (fun Vg ↦ mu * W * d * Cv * Vp / L * (1 - (Vg - (Vg - Vp) / 2) / Vp) * (Vg - Vp)) Vg = W * d / L * mu * Cv * (Vp - Vg) := by
  have hder : HasDerivAt (fun Vg ↦ mu * W * d * Cv * Vp / L * (1 - (Vg - (Vg - Vp) / 2) / Vp) * (Vg - Vp)) _ Vg :=
    (((((hasDerivAt_id' _).fun_sub (((hasDerivAt_id' _).sub_const Vp).div_const 2)).div_const Vp).const_sub 1).const_mul (mu * W * d * Cv * Vp / L)).fun_mul ((hasDerivAt_id' _).sub_const Vp)
  rw [hder.deriv]
  field_simp
  ring

/-- The exponential gel potential after the gate step satisfies the charging equation: ti times its time derivative equals Vg − Vt. -/
theorem gel_potential_satisfies_charging_equation (t ti Vg Vi Vt : ℝ) (ht : 0 < t) (hti : 0 < ti)
    (eVt : Vt = Vg - (Vg - Vi) * exp ((-t) / ti)) :
    ti * deriv (fun t ↦ Vg - (Vg - Vi) * exp ((-t) / ti)) t = Vg - Vt := by
  subst eVt
  have hder : HasDerivAt (fun t ↦ Vg - (Vg - Vi) * exp ((-t) / ti)) _ t :=
    (((hasDerivAt_id' _).fun_neg.div_const ti).exp.const_mul (Vg - Vi)).const_sub Vg
  rw [hder.deriv]
  field_simp
  ring

/-- The channel-averaged current plus f·Cc times the time derivative of the gel potential equals the source transient Ist + dI·(1 − f·te/ti)·exp(−t/ti). -/
theorem source_current_transient (L W d Cv mu Vp t ti Vg Vd Vi f Cc G0 Ist Vt dI te : ℝ) (hL : 0 < L) (hW : 0 < W)
    (hd : 0 < d) (hCv : 0 < Cv) (hmu : 0 < mu) (hVp : 0 < Vp) (ht : 0 < t) (hti : 0 < ti)
    (hf : 0 < f) (hne : mu * Vd ≠ 0) (eCc : Cc = Cv * W * d * L)
    (eG0 : G0 = mu * W * d * Cv * Vp / L) (eIst : Ist = G0 * (1 - (Vg - Vd / 2) / Vp) * Vd)
    (eVt : Vt = Vg - (Vg - Vi) * exp ((-t) / ti))
    (edI : dI = mu * W * d * Cv * Vp / L * (1 - (Vi - Vd / 2) / Vp) * Vd - Ist)
    (ete : te = (-L ^ 2) / (mu * Vd)) :
    mu * W * d * Cv * Vp / L * (1 - (Vt - Vd / 2) / Vp) * Vd + f * Cc * deriv (fun t ↦ Vg - (Vg - Vi) * exp ((-t) / ti)) t = Ist + dI * (1 - f * te / ti) * exp ((-t) / ti) := by
  subst ete edI eVt eIst eG0 eCc
  have hder : HasDerivAt (fun t ↦ Vg - (Vg - Vi) * exp ((-t) / ti)) _ t :=
    (((hasDerivAt_id' _).fun_neg.div_const ti).exp.const_mul (Vg - Vi)).const_sub Vg
  rw [hder.deriv]
  grind

/-- The channel-averaged current minus (1 − f)·Cc times the time derivative of the gel potential equals the drain transient Ist + dI·(1 + (1 − f)·te/ti)·exp(−t/ti). -/
theorem drain_current_transient (L W d Cv mu Vp t ti Vg Vd Vi f Cc G0 Ist Vt dI te : ℝ) (hL : 0 < L) (hW : 0 < W)
    (hd : 0 < d) (hCv : 0 < Cv) (hmu : 0 < mu) (hVp : 0 < Vp) (ht : 0 < t) (hti : 0 < ti)
    (hf : 0 < f) (hne : mu * Vd ≠ 0) (eCc : Cc = Cv * W * d * L)
    (eG0 : G0 = mu * W * d * Cv * Vp / L) (eIst : Ist = G0 * (1 - (Vg - Vd / 2) / Vp) * Vd)
    (eVt : Vt = Vg - (Vg - Vi) * exp ((-t) / ti))
    (edI : dI = mu * W * d * Cv * Vp / L * (1 - (Vi - Vd / 2) / Vp) * Vd - Ist)
    (ete : te = (-L ^ 2) / (mu * Vd)) :
    mu * W * d * Cv * Vp / L * (1 - (Vt - Vd / 2) / Vp) * Vd - (1 - f) * Cc * deriv (fun t ↦ Vg - (Vg - Vi) * exp ((-t) / ti)) t = Ist + dI * (1 + (1 - f) * te / ti) * exp ((-t) / ti) := by
  subst ete edI eVt eIst eG0 eCc
  have hder : HasDerivAt (fun t ↦ Vg - (Vg - Vi) * exp ((-t) / ti)) _ t :=
    (((hasDerivAt_id' _).fun_neg.div_const ti).exp.const_mul (Vg - Vi)).const_sub Vg
  rw [hder.deriv]
  grind

/-- The derivative of the energy per volume with respect to the hole charge per volume is Ve − (Q0 − rho)/Cv. -/
theorem energy_density_derivative (Cv rho Q0 Ve : ℝ) (hCv : 0 < Cv) (hrho : 0 < rho) (hQ0 : 0 < Q0) :
    deriv (fun rho ↦ (Q0 - rho) ^ 2 / (2 * Cv) - Ve * (Q0 - rho) - ((Q0 - 0) ^ 2 / (2 * Cv) - Ve * (Q0 - 0))) rho = Ve - (Q0 - rho) / Cv := by
  have hder : HasDerivAt (fun rho ↦ (Q0 - rho) ^ 2 / (2 * Cv) - Ve * (Q0 - rho) - ((Q0 - 0) ^ 2 / (2 * Cv) - Ve * (Q0 - 0))) _ rho :=
    (((((hasDerivAt_id' _).const_sub Q0).fun_pow 2).div_const (2 * Cv)).fun_sub (((hasDerivAt_id' _).const_sub Q0).const_mul Ve)).sub_const ((Q0 - 0) ^ 2 / (2 * Cv) - Ve * (Q0 - 0))
  rw [hder.deriv]
  ring

/-- The hole pressure, rho times the derivative of the energy per volume minus that energy per volume, equals rho²/(2Cv). -/
theorem hole_pressure_from_energy_density (Cv rho Q0 Ve wraw w : ℝ) (hCv : 0 < Cv) (hrho : 0 < rho) (hQ0 : 0 < Q0)
    (ewraw : wraw = (Q0 - rho) ^ 2 / (2 * Cv) - Ve * (Q0 - rho))
    (ew : w = wraw - ((Q0 - 0) ^ 2 / (2 * Cv) - Ve * (Q0 - 0))) :
    rho * deriv (fun rho ↦ (Q0 - rho) ^ 2 / (2 * Cv) - Ve * (Q0 - rho) - ((Q0 - 0) ^ 2 / (2 * Cv) - Ve * (Q0 - 0))) rho - w = rho ^ 2 / (2 * Cv) := by
  subst ew ewraw
  have hder : HasDerivAt (fun rho ↦ (Q0 - rho) ^ 2 / (2 * Cv) - Ve * (Q0 - rho) - ((Q0 - 0) ^ 2 / (2 * Cv) - Ve * (Q0 - 0))) _ rho :=
    (((((hasDerivAt_id' _).const_sub Q0).fun_pow 2).div_const (2 * Cv)).fun_sub (((hasDerivAt_id' _).const_sub Q0).const_mul Ve)).sub_const ((Q0 - 0) ^ 2 / (2 * Cv) - Ve * (Q0 - 0))
  rw [hder.deriv]
  ring

/-- The current written with the difference of the squared hole charge densities at drain and source equals the static current formula with the gel potential Ve as gate voltage. -/
theorem force_balance_current_eq_static_formula (L W d Cv mu Vp Vd Ve rhoD rhoS : ℝ) (hL : 0 < L) (hW : 0 < W) (hd : 0 < d)
    (hCv : 0 < Cv) (hmu : 0 < mu) (hVp : 0 < Vp) (erhoD : rhoD = Cv * (Vp - Ve + Vd))
    (erhoS : rhoS = Cv * (Vp - Ve)) :
    mu * W * d / (2 * L * Cv) * (rhoD ^ 2 - rhoS ^ 2) = mu * W * d * Cv * Vp / L * (1 - (Ve - Vd / 2) / Vp) * Vd := by
  subst erhoS erhoD
  field_simp
  ring

/-- At fixed drain voltage, the derivative of the static current with respect to the gate voltage is the film's ionic capacitance divided by the transit time, Cc/te. -/
theorem transconductance_eq_capacitance_div_transit_time (L W d Cv mu Vp Vg Vd Cc te : ℝ) (hL : 0 < L) (hW : 0 < W) (hd : 0 < d) (hCv : 0 < Cv)
    (hmu : 0 < mu) (hVp : 0 < Vp) (hne : mu * Vd ≠ 0) (hne1 : te ≠ 0)
    (eCc : Cc = Cv * W * d * L) (ete : te = (-L ^ 2) / (mu * Vd)) :
    deriv (fun Vg ↦ mu * W * d * Cv * Vp / L * (1 - (Vg - Vd / 2) / Vp) * Vd) Vg = Cc / te := by
  subst ete eCc
  have hder : HasDerivAt (fun Vg ↦ mu * W * d * Cv * Vp / L * (1 - (Vg - Vd / 2) / Vp) * Vd) _ Vg :=
    (((((hasDerivAt_id' _).sub_const (Vd / 2)).div_const Vp).const_sub 1).const_mul (mu * W * d * Cv * Vp / L)).mul_const Vd
  rw [hder.deriv]
  field_simp

end SteadyAndTransientCurrentsInAn
